import Mathlib

/-!
# Band-edge gradients near a low-barrier patch in a Schottky contact

A metal meets an n-type semiconductor with uniform doping and isotropic permittivity, treated in the depletion approximation. U is the conduction-band edge in volts. The interface barrier Φ₀ is lowered on a small patch, which adds a decaying harmonic term to U.

For a disc of radius Rs with uniform lowering Ds, this term on the axis, at depth z in the semiconductor, is −Ds(1 − z/√(z² + Rs²)).

For any patch shape, Ms is the lowering integrated over the patch area, and Fs is the magnitude of the interface field without the patch. The distance from the patch centre is r, and th is the polar angle from the interface normal into the semiconductor. For r much larger than the patch and much smaller than the depletion width, the dipole approximation gives U − Φ₀ = −(Fs·r + Ms/(2πr²)) cos th. Both expressions are taken as given.
-/

open Real

namespace BandEdgeGradientsNearALow

/-- For positive z, Ds and Rs, the derivative with respect to depth z of the disc's on-axis term −Ds(1 − z/√(z² + Rs²)) is Ds·Rs²/(z² + Rs²)^(3/2). -/
theorem axial_slope_of_disc_patch_term (z Ds Rs : ℝ) (hz : 0 < z) (hDs : 0 < Ds) (hRs : 0 < Rs) :
    deriv (fun z ↦ (-Ds) * (1 - z / √(z ^ 2 + Rs ^ 2))) z = Ds * Rs ^ 2 / (√(z ^ 2 + Rs ^ 2)) ^ 3 := by
  have hder : HasDerivAt (fun z ↦ (-Ds) * (1 - z / √(z ^ 2 + Rs ^ 2))) _ z :=
    (((hasDerivAt_id' _).fun_div ((((hasDerivAt_id' _).fun_pow 2).add_const (Rs ^ 2)).sqrt (by positivity)) (by positivity)).const_sub 1).const_mul (-Ds)
  rw [hder.deriv]
  field_simp
  rw [Real.sq_sqrt (by positivity)]
  ring

/-- For positive r, th, Fs and Ms, the polar component of the gradient of −(Fs·r + Ms/(2πr²)) cos th, that is, its derivative with respect to th divided by r, is (Fs + Ms/(2πr³)) sin th. -/
theorem polar_gradient_of_band_edge_in_dipole_approximation (r th Fs Ms : ℝ) (hr : 0 < r) (hth : 0 < th) (hFs : 0 < Fs) (hMs : 0 < Ms) :
    deriv (fun th ↦ (-(Fs * r + Ms / (2 * π * r ^ 2))) * cos th) th / r = (Fs + Ms / (2 * π * r ^ 3)) * sin th := by
  have hder : HasDerivAt (fun th ↦ (-(Fs * r + Ms / (2 * π * r ^ 2))) * cos th) _ th :=
    (hasDerivAt_id' _).cos.const_mul (-(Fs * r + Ms / (2 * π * r ^ 2)))
  rw [hder.deriv]
  field_simp

end BandEdgeGradientsNearALow
